import Mathlib

/-!
# Dopant incorporation and desorption during film growth

A film grows under a constant flux j of dopant atoms, counted as atoms adsorbed per area and time. Each adsorbed atom is incorporated into the film or desorbs, at constant rates independent of the surface density, which counts the adsorbed atoms per area that are not yet incorporated. The desorption rate is b.

In the first two theorems, a is the incorporation rate, t the time, q the surface density at time zero and Nt the surface density at time t.

In the last two, u is the growth speed and q is instead the capture length: while the film grows by dz, a surface atom is incorporated with probability dz/q. The incorporation rate is then u/q. The delay length is the growth speed divided by the sum of the two rates. The plateau density is the steady number of incorporated atoms per volume.
-/

open Real

namespace DopantIncorporationAndDesorptionDuringFilm

/-- The time derivative of the exponential expression for the surface density equals the flux minus the total loss by incorporation and desorption, (a + b) · Nt. -/
theorem surface_density_satisfies_balance (j a b t q Nt : ℝ) (hj : 0 < j) (ha : 0 < a) (hb : 0 < b) (ht : 0 < t) (hq : 0 < q)
    (eNt : Nt = j / (a + b) + (q - j / (a + b)) * exp ((-(a + b)) * t)) :
    deriv (fun t ↦ j / (a + b) + (q - j / (a + b)) * exp ((-(a + b)) * t)) t = j - (a + b) * Nt := by
  subst eNt
  have hder : HasDerivAt (fun t ↦ j / (a + b) + (q - j / (a + b)) * exp ((-(a + b)) * t)) _ t :=
    (((hasDerivAt_id' _).const_mul (-(a + b))).exp.const_mul (q - j / (a + b))).const_add (j / (a + b))
  rw [hder.deriv]
  field_simp
  ring

/-- At time zero, the expression for the surface density takes the initial value q. -/
theorem surface_density_at_time_zero (j a b q : ℝ) (hj : 0 < j) (ha : 0 < a) (hb : 0 < b) (hq : 0 < q) :
    j / (a + b) + (q - j / (a + b)) * exp ((-(a + b)) * 0) = q := by
  norm_num

/-- With the incorporation rate u/q, the delay length is the reciprocal of the sum of 1/q for capture and b/u for desorption. -/
theorem delay_length_from_capture_and_desorption (u b q : ℝ) (hu : 0 < u) (hb : 0 < b) (hq : 0 < q) :
    u / (u / q + b) = 1 / (1 / q + b / u) := by
  field_simp

/-- With the incorporation rate u/q, the plateau density of the dopant equals j / (u + b · q). -/
theorem plateau_density_from_capture_length (j u b q : ℝ) (hj : 0 < j) (hu : 0 < u) (hb : 0 < b) (hq : 0 < q) :
    j * (u / q) / (u * (u / q + b)) = j / (u + b * q) := by
  field_simp

end DopantIncorporationAndDesorptionDuringFilm
